import Mathlib

/-!
# Division of deposited adatoms between the ascending and descending steps of a terrace

Adatoms land at a uniform rate Fd per unit area on a crystal terrace 0 < x < Lw and diffuse with coefficient Dc. They are dilute and independent, neither desorb nor form islands, and are captured irreversibly, with first-order kinetics, by fixed, impermeable steps: ascending at x = 0, descending at x = Lw. The attachment lengths du (ascending) and dd (descending) are Dc divided by the step's capture coefficient. With Sw = Lw + du + dd, the fractions of atoms feeding these steps are fu = (Lw/2 + dd)/Sw and fd = (Lw/2 + du)/Sw. The theorems take as given the stationary density per unit area, n(x) = (Fd/Dc)·[fu·Lw·(x + du) − x²/2], written out in full; deriv gives n′ = dn/dx. In a hopping model with lattice spacing b, the row at x has density n(x) + Fd·b²/(8·Dc).
-/

open Real

namespace DivisionOfDepositedAdatomsBetweenThe

/-- The diffusion current into the ascending step, Dc·n′(0), is the fraction fu of Fd·Lw, the rate of deposition on the terrace per unit step length. -/
theorem current_into_ascending_step (Lw du dd Dc Fd Sw fu : ℝ) (hLw : 0 < Lw) (hdu : 0 < du) (hdd : 0 < dd) (hDc : 0 < Dc)
    (hFd : 0 < Fd) (eSw : Sw = Lw + du + dd) (efu : fu = (Lw / 2 + dd) / Sw) :
    Dc * deriv (fun x ↦ Fd / Dc * ((Lw / 2 + dd) / (Lw + du + dd) * Lw * (x + du) - x ^ 2 / 2)) 0 = Fd * Lw * fu := by
  subst efu eSw
  have hder : HasDerivAt (fun x ↦ Fd / Dc * ((Lw / 2 + dd) / (Lw + du + dd) * Lw * (x + du) - x ^ 2 / 2)) _ 0 :=
    ((((hasDerivAt_id' _).add_const du).const_mul ((Lw / 2 + dd) / (Lw + du + dd) * Lw)).fun_sub (((hasDerivAt_id' _).fun_pow 2).div_const 2)).const_mul (Fd / Dc)
  rw [hder.deriv]
  field_simp
  ring

/-- The diffusion current into the descending step, −Dc·n′(Lw), is the fraction fd of Fd·Lw. -/
theorem current_into_descending_step (Lw du dd Dc Fd Sw fd : ℝ) (hLw : 0 < Lw) (hdu : 0 < du) (hdd : 0 < dd) (hDc : 0 < Dc)
    (hFd : 0 < Fd) (eSw : Sw = Lw + du + dd) (efd : fd = (Lw / 2 + du) / Sw) :
    (-Dc) * deriv (fun x ↦ Fd / Dc * ((Lw / 2 + dd) / (Lw + du + dd) * Lw * (x + du) - x ^ 2 / 2)) Lw = Fd * Lw * fd := by
  subst efd eSw
  have hder : HasDerivAt (fun x ↦ Fd / Dc * ((Lw / 2 + dd) / (Lw + du + dd) * Lw * (x + du) - x ^ 2 / 2)) _ Lw :=
    ((((hasDerivAt_id' _).add_const du).const_mul ((Lw / 2 + dd) / (Lw + du + dd) * Lw)).fun_sub (((hasDerivAt_id' _).fun_pow 2).div_const 2)).const_mul (Fd / Dc)
  rw [hder.deriv]
  field_simp
  ring

/-- The feeding fractions of the ascending and the descending step add up to 1. -/
theorem feeding_fractions_sum_to_one (Lw du dd Sw fd fu : ℝ) (hLw : 0 < Lw) (hdu : 0 < du) (hdd : 0 < dd)
    (eSw : Sw = Lw + du + dd) (efd : fd = (Lw / 2 + du) / Sw) (efu : fu = (Lw / 2 + dd) / Sw) :
    fu + fd = 1 := by
  subst efu efd eSw
  field_simp
  ring

/-- At a position x > 0, the diffusion current counted towards the ascending step, Dc·n′(x), equals Fd·(fu·Lw − x). -/
theorem diffusion_current_linear_in_position (x Lw du dd Dc Fd Sw fu : ℝ) (hx : 0 < x) (hLw : 0 < Lw) (hdu : 0 < du) (hdd : 0 < dd)
    (hDc : 0 < Dc) (hFd : 0 < Fd) (eSw : Sw = Lw + du + dd) (efu : fu = (Lw / 2 + dd) / Sw) :
    Dc * deriv (fun x ↦ Fd / Dc * ((Lw / 2 + dd) / (Lw + du + dd) * Lw * (x + du) - x ^ 2 / 2)) x = Fd * (fu * Lw - x) := by
  subst efu eSw
  have hder : HasDerivAt (fun x ↦ Fd / Dc * ((Lw / 2 + dd) / (Lw + du + dd) * Lw * (x + du) - x ^ 2 / 2)) _ x :=
    ((((hasDerivAt_id' _).add_const du).const_mul ((Lw / 2 + dd) / (Lw + du + dd) * Lw)).fun_sub (((hasDerivAt_id' _).fun_pow 2).div_const 2)).const_mul (Fd / Dc)
  rw [hder.deriv]
  field_simp
  ring

/-- At x = fu·Lw, the point of zero current, the adatom density equals (Fd/Dc)·fu·Lw·(fu·Lw/2 + du). -/
theorem density_at_point_of_zero_current (Lw du dd Dc Fd Sw fu : ℝ) (hLw : 0 < Lw) (hdu : 0 < du) (hdd : 0 < dd) (hDc : 0 < Dc)
    (hFd : 0 < Fd) (eSw : Sw = Lw + du + dd) (efu : fu = (Lw / 2 + dd) / Sw) :
    Fd / Dc * ((Lw / 2 + dd) / (Lw + du + dd) * Lw * (fu * Lw + du) - (fu * Lw) ^ 2 / 2) = Fd / Dc * fu * Lw * (fu * Lw / 2 + du) := by
  subst efu eSw
  ring

/-- The feeding fraction of the ascending step minus that of the descending step equals (dd − du)/(Lw + du + dd). -/
theorem feeding_asymmetry_from_attachment_lengths (Lw du dd Sw fd fu : ℝ) (hLw : 0 < Lw) (hdu : 0 < du) (hdd : 0 < dd)
    (eSw : Sw = Lw + du + dd) (efd : fd = (Lw / 2 + du) / Sw) (efu : fu = (Lw / 2 + dd) / Sw) :
    fu - fd = (dd - du) / Sw := by
  subst efu efd eSw
  ring

/-- For unequal attachment lengths and nonzero asymmetry 2·fu − 1, the reciprocal of the asymmetry is Lw/(dd − du) + (du + dd)/(dd − du). At fixed attachment lengths this is a straight line in the terrace width. -/
theorem inverse_asymmetry_linear_in_terrace_width (Lw du dd Sw fu : ℝ) (hLw : 0 < Lw) (hdu : 0 < du) (hdd : 0 < dd) (hne : 2 * fu - 1 ≠ 0)
    (hne1 : dd - du ≠ 0) (eSw : Sw = Lw + du + dd) (efu : fu = (Lw / 2 + dd) / Sw) :
    1 / (2 * fu - 1) = Lw / (dd - du) + (du + dd) / (dd - du) := by
  subst efu eSw
  grind

/-- The density of the first lattice row, at x = b/2 next to the ascending step, equals n(0) + (b/2)·n′(0). -/
theorem first_row_density_from_edge_value_and_slope (Lw du dd Dc Fd b : ℝ) (hLw : 0 < Lw) (hdu : 0 < du) (hdd : 0 < dd) (hDc : 0 < Dc)
    (hFd : 0 < Fd) (hb : 0 < b) :
    Fd / Dc * ((Lw / 2 + dd) / (Lw + du + dd) * Lw * (b / 2 + du) - (b / 2) ^ 2 / 2) + Fd * b ^ 2 / (8 * Dc) = Fd / Dc * ((Lw / 2 + dd) / (Lw + du + dd) * Lw * (0 + du) - 0 ^ 2 / 2) + b / 2 * deriv (fun x ↦ Fd / Dc * ((Lw / 2 + dd) / (Lw + du + dd) * Lw * (x + du) - x ^ 2 / 2)) 0 := by
  have hder : HasDerivAt (fun x ↦ Fd / Dc * ((Lw / 2 + dd) / (Lw + du + dd) * Lw * (x + du) - x ^ 2 / 2)) _ 0 :=
    ((((hasDerivAt_id' _).add_const du).const_mul ((Lw / 2 + dd) / (Lw + du + dd) * Lw)).fun_sub (((hasDerivAt_id' _).fun_pow 2).div_const 2)).const_mul (Fd / Dc)
  rw [hder.deriv]
  ring

/-- The row density continued to an auxiliary row at x = −b/2, half a lattice spacing beyond the ascending step, equals n(0) − (b/2)·n′(0). -/
theorem auxiliary_row_density_from_edge_value_and_slope (Lw du dd Dc Fd b : ℝ) (hLw : 0 < Lw) (hdu : 0 < du) (hdd : 0 < dd) (hDc : 0 < Dc)
    (hFd : 0 < Fd) (hb : 0 < b) :
    Fd / Dc * ((Lw / 2 + dd) / (Lw + du + dd) * Lw * ((-b) / 2 + du) - ((-b) / 2) ^ 2 / 2) + Fd * b ^ 2 / (8 * Dc) = Fd / Dc * ((Lw / 2 + dd) / (Lw + du + dd) * Lw * (0 + du) - 0 ^ 2 / 2) - b / 2 * deriv (fun x ↦ Fd / Dc * ((Lw / 2 + dd) / (Lw + du + dd) * Lw * (x + du) - x ^ 2 / 2)) 0 := by
  have hder : HasDerivAt (fun x ↦ Fd / Dc * ((Lw / 2 + dd) / (Lw + du + dd) * Lw * (x + du) - x ^ 2 / 2)) _ 0 :=
    ((((hasDerivAt_id' _).add_const du).const_mul ((Lw / 2 + dd) / (Lw + du + dd) * Lw)).fun_sub (((hasDerivAt_id' _).fun_pow 2).div_const 2)).const_mul (Fd / Dc)
  rw [hder.deriv]
  ring

end DivisionOfDepositedAdatomsBetweenThe
